import Mathlib

/-!
# Reach-through and breakdown voltages of a separate-absorption-multiplication diode

A photodiode has an absorber of width wa and a multiplication layer of width wm, separated by a thin sheet of ionised acceptors. The magnitude of the acceptor charge per area is sg. The permittivities are p1 in the multiplication layer and p2 in the absorber; ep is their common value when they are equal.

Fields vary only across the layers, and both layers are free of space charge, except that mobile holes may remain in the sheet at low voltage. At the reach-through voltage the sheet has just lost its last holes and the absorber is still free of field. At the breakdown voltage the field in the multiplication layer reaches the given value eb. Reach-through is taken to come first, so sg divided by the permittivity of the multiplication layer is less than eb. Voltages are total potential drops, including the built-in potential.
-/

open Real

namespace ReachThroughAndBreakdownVoltagesOf

/-- For layers with permittivities p1 and p2, the breakdown voltage minus the reach-through voltage equals (eb − sg/p1)·(wm + p1·wa/p2). -/
theorem breakdown_minus_reach_through_voltage (wm wa eb sg p1 p2 : ℝ) (hwm : 0 < wm) (hwa : 0 < wa) (heb : 0 < eb) (hsg : 0 < sg)
    (hp1 : 0 < p1) (hp2 : 0 < p2) :
    eb * wm + (p1 * eb - sg) / p2 * wa - sg * wm / p1 = (eb - sg / p1) * (wm + p1 * wa / p2) := by
  field_simp
  ring

/-- For layers of equal permittivity ep, the derivative of the breakdown voltage with respect to the sheet charge per area sg is −wa/ep, with the widths and the breakdown field held fixed. -/
theorem deriv_breakdown_voltage_wrt_sheet_charge (wm wa eb sg ep : ℝ) (hwm : 0 < wm) (hwa : 0 < wa) (heb : 0 < eb) (hsg : 0 < sg)
    (hep : 0 < ep) :
    deriv (fun sg ↦ eb * wm + (eb - sg / ep) * wa) sg = (-wa) / ep := by
  have hder : HasDerivAt (fun sg ↦ eb * wm + (eb - sg / ep) * wa) _ sg :=
    ((((hasDerivAt_id' _).div_const ep).const_sub eb).mul_const wa).const_add (eb * wm)
  rw [hder.deriv]
  ring

end ReachThroughAndBreakdownVoltagesOf
